import Mathlib

/-!
# Rotational g factor of a diatomic molecule: magnetisability and shift of origin

A neutral ¹Σ diatomic molecule along z rotates about x. Its nuclei have charge numbers Zₖ and positions zₖ; i labels electrons. With the origin at the centre of mass, the rotational g factor and moment of inertia I obey gI = Mₚ(ΣZₖzₖ² − 2·Ss/ms). Here Mₚ and ms are the proton and electron masses, Ss = Σₙ|⟨n|Lₓ|0⟩|²/(Eₙ−E₀) sums over excited electronic states, and Lₓ is the electronic orbital angular momentum. The perpendicular magnetisability is χ = es²·Ss/(2·ms²) − es²·r2/(4·ms), with es the elementary charge and r2 = ⟨Σ(yᵢ²+zᵢ²)⟩.

The origin-shift theorem assumes positive positions, so its origin lies outside the bond, not at the centre of mass. There Z1, Z2 are the nuclear charge numbers, z1, z2 their positions, q1 = ⟨Σzᵢ⟩, q2 = ⟨Σzᵢ²⟩, and s is the origin's displacement along z. Neutrality means Z1+Z2 electrons.
-/

open Real

namespace RotationalGFactorOfADiatomic

/-- With χ = es²·Ss/(2·ms²) − es²·r2/(4·ms) and Ss, ms, es, r2 positive, the expression −r2 − 4·ms·χ/es² equals −2·Ss/ms, the electronic term of gI/Mₚ. -/
theorem electronic_term_in_terms_of_magnetisability (Ss ms es r2 : ℝ) (hSs : 0 < Ss) (hms : 0 < ms) (hes : 0 < es) (hr2 : 0 < r2) :
    (-r2) - 4 * ms * (es ^ 2 * Ss / (2 * ms ^ 2) - es ^ 2 * r2 / (4 * ms)) / es ^ 2 = (-2) * Ss / ms := by
  field_simp
  ring

/-- For positive values of all the variables, replacing every z by z − s changes the neutral molecule's second moment of charge, Z1·z1² + Z2·z2² − q2, by −2s times its dipole moment, Z1·z1 + Z2·z2 − q1. Both moments are divided by the elementary charge. -/
theorem origin_shift_of_second_charge_moment_proportional_to_dipole (Z1 Z2 z1 z2 q1 q2 s : ℝ) (hZ1 : 0 < Z1) (hZ2 : 0 < Z2) (hz1 : 0 < z1) (hz2 : 0 < z2)
    (hq1 : 0 < q1) (hq2 : 0 < q2) (hs : 0 < s) :
    Z1 * (z1 - s) ^ 2 + Z2 * (z2 - s) ^ 2 - (q2 - 2 * s * q1 + (Z1 + Z2) * s ^ 2) - (Z1 * z1 ^ 2 + Z2 * z2 ^ 2 - q2) = (-2) * s * (Z1 * z1 + Z2 * z2 - q1) := by
  ring

end RotationalGFactorOfADiatomic
